import Mathlib

/-!
# Vertex corrections from the full GW kernel in the Hubbard dimer

The half-filled Hubbard dimer (ħ = 1) has hopping t and on-site repulsion U, equal-spin terms included. A static hopping change δt_σ for spin σ, with spin average δt_S, changes the antibonding GW self-energy at frequency om. This change is taken in the first Bethe–Salpeter iteration, from the noninteracting propagator. It has two parts: one at fixed screened interaction W, and one, dS2·δt_S, from the variation of W. Omg = 2√(t(t+U)) is the pole frequency of W. The frequency integrals reduce to J = 1/(2·Oz·(om+t+Oz)), where Oz is the pole frequency as a variable. At the antibonding level, om = t, the two parts are Lam1·δt_σ and Lam2·δt_S. The triplet vertex correction is Lam1, the singlet one Lam1 + Lam2. Further, y = Omg/(2t) = √(1+U/t), and Rat stands for Lam2/Lam1. The closed forms of dS2, Lam1, Lam2 and Rat are hypotheses.
-/

open Real

namespace VertexCorrectionsFromTheFullGw

/-- For positive t, U and om, the expression 2U²[J + (Omg² + 4t²)/(2·Omg)·∂J/∂Oz] at Oz = Omg, which is the coefficient of δt_S in the self-energy change from the variation of W, equals dS2 = 2tU²(U(om+t) − 2t·Omg)/(Omg³(om+t+Omg)²). -/
theorem screening_variation_coefficient_closed_form (t U om Omg dS2 : ℝ) (ht : 0 < t) (hU : 0 < U) (hom : 0 < om)
    (eOmg : Omg = 2 * √(t * (t + U)))
    (edS2 : dS2 = 2 * t * U ^ 2 * (U * (om + t) - 2 * t * Omg) / (Omg ^ 3 * (om + t + Omg) ^ 2)) :
    2 * U ^ 2 * (1 / (2 * Omg * (om + t + Omg)) + (Omg ^ 2 + 4 * t ^ 2) / (2 * Omg) * deriv (fun Oz ↦ 1 / (2 * Oz * (om + t + Oz))) Omg) = dS2 := by
  subst edS2 eOmg
  have hder : HasDerivAt (fun Oz ↦ 1 / (2 * Oz * (om + t + Oz))) _ (2 * √(t * (t + U))) :=
    (hasDerivAt_const _ 1).fun_div (((hasDerivAt_id' _).const_mul 2).fun_mul ((hasDerivAt_id' _).const_add (om + t))) (by positivity)
  rw [hder.deriv]
  field_simp
  rw [Real.sq_sqrt (by positivity)]
  ring

/-- For y > 0, the vertex correction from the variation of W, Lam2 = −(y−1)²(1+2y−y²)/(8y³), equals the triplet correction Lam1 = −(y−1)²/(8y) multiplied by Rat = 2/y + 1/y² − 1. -/
theorem screening_variation_correction_eq_ratio_mul_triplet_correction (y Lam1 Lam2 Rat : ℝ) (hy : 0 < y) (eLam1 : Lam1 = (-(y - 1) ^ 2) / (8 * y))
    (eLam2 : Lam2 = (-(y - 1) ^ 2) * (1 + 2 * y - y ^ 2) / (8 * y ^ 3))
    (eRat : Rat = 2 / y + 1 / y ^ 2 - 1) :
    Lam2 = Rat * Lam1 := by
  subst eRat eLam2 eLam1
  field_simp
  ring

/-- For y > 0, the closed forms of Lam1 and Lam2 add up to the singlet vertex correction −(2y³ − 3y² + 1)/(8y³). -/
theorem singlet_vertex_correction_closed_form (y Lam1 Lam2 : ℝ) (hy : 0 < y) (eLam1 : Lam1 = (-(y - 1) ^ 2) / (8 * y))
    (eLam2 : Lam2 = (-(y - 1) ^ 2) * (1 + 2 * y - y ^ 2) / (8 * y ^ 3)) :
    Lam1 + Lam2 = (-(2 * y ^ 3 - 3 * y ^ 2 + 1)) / (8 * y ^ 3) := by
  subst eLam2 eLam1
  field_simp
  ring

end VertexCorrectionsFromTheFullGw
